import Mathlib

/-!
# Joining walkers in diffusion Monte Carlo: added variance and the local energy of H⁻

In diffusion Monte Carlo, two walkers of weights w1, w2 are joined into one of weight W = w1+w2. The random join keeps one of their positions, with probabilities p = w1/W and q = w2/W; the averaged join uses their weighted mean position. A1, A2 are an observable's values (for the averaged join, a coordinate's) at the two positions, and s = pq. Integer branching instead gives a walker of weight w<1 unit weight with probability w and otherwise removes it.

For H⁻, in atomic units, positions are drawn independently from the normalised square of the trial function exp(−z(r_a+r_b)), with electron–nucleus distances r_a, r_b and electron separation r_ab. The local energy, −z² + (z−1)(1/r_a+1/r_b) + 1/r_ab, has variance σ². The means after an averaged join, ⟨1/r_a⟩ = ⟨1/r_b⟩ = z(1+s) and ⟨1/r_ab⟩ = z(5+5s+6s²+5s³)/8, are taken as given.
-/

open Real

namespace JoiningWalkersInDiffusionMonteCarlo

/-- Joining two walkers at their weighted mean position changes the weighted second moment of a coordinate with values A1, A2 by −w1·w2·(A1 − A2)²/(w1 + w2). -/
theorem averaged_join_second_moment_change (w1 w2 A1 A2 : ℝ) (hw1 : 0 < w1) (hw2 : 0 < w2) :
    (w1 * A1 + w2 * A2) ^ 2 / (w1 + w2) - w1 * A1 ^ 2 - w2 * A2 ^ 2 = (-w1) * w2 * (A1 - A2) ^ 2 / (w1 + w2) := by
  field_simp
  ring

/-- After a random join, the walker's contribution, W·A1 with probability p or W·A2 with probability q, has a variance (mean square minus squared mean) of w1·w2·(A1 − A2)². -/
theorem random_join_variance (w1 w2 A1 A2 : ℝ) (hw1 : 0 < w1) (hw2 : 0 < w2) :
    w1 * (w1 + w2) * A1 ^ 2 + w2 * (w1 + w2) * A2 ^ 2 - (w1 * A1 + w2 * A2) ^ 2 = w1 * w2 * (A1 - A2) ^ 2 := by
  ring

/-- With the given mean inverse distances, the mean local energy of H⁻ after an averaged join equals z² − 11z/8, its value at s = 0, plus z(2z − 11/8)s + z·s²(6 + 5s)/8. -/
theorem averaged_join_mean_local_energy (z s : ℝ) (hz : 0 < z) (hs : 0 < s) :
    (-z ^ 2) + 2 * (z - 1) * z * (1 + s) + z * (5 + 5 * s + 6 * s ^ 2 + 5 * s ^ 3) / 8 = z ^ 2 - 11 * z / 8 + z * (2 * z - 11 / 8) * s + z * s ^ 2 * (6 + 5 * s) / 8 := by
  ring

/-- For two walkers with weights below 1, take the coefficients of σ² in the mean variance added to the weighted sum of the centred local energy: w1(1 − w1) + w2(1 − w2) for independent integer branching and 2·w1·w2 for the random join. The first minus the second equals W(1 − W). -/
theorem branching_minus_join_variance_coefficient (w1 w2 : ℝ) (hw1 : 0 < w1) (hw2 : 0 < w2) :
    w1 * (1 - w1) + w2 * (1 - w2) - 2 * w1 * w2 = (w1 + w2) * (1 - w1 - w2) := by
  ring

end JoiningWalkersInDiffusionMonteCarlo
